import Mathlib

/-!
# EWMA control of a polishing offset that performs a random walk

A polisher's removal offset performs a random walk with step variance q per run; a gauge reads the removal with noise variance r. Steps and noise have zero mean and are uncorrelated with one another and with the starting values. The removal rate is constant and known. An exponentially weighted moving average (EWMA) controller estimates the offset, giving the newest reading weight w, and sets the polish time accordingly. The mean square removal error obeys Pₙ₊₁ = (1−w)²Pₙ+w²r+q and converges for 0<w<2 to the stationary variance P. The measured error includes gauge noise and has variance P+r. The symbol x is the ratio q/r. Both wx and u denote the optimal weight (−x+√(x²+4x))/2, at which q/r = u²/(1−u) and P/r = u/(1−u). The symbol om is any positive angle.
-/

open Real

namespace EwmaControlOfAPolishingOffset

/-- The variance P = (q + w²r)/(w(2−w)) is a fixed point of the recursion for the mean square removal error. -/
theorem stationary_variance_is_fixed_point (q r w P : ℝ) (hq : 0 < q) (hr : 0 < r) (hw : 0 < w) (hne : w * (2 - w) ≠ 0)
    (eP : P = (q + w ^ 2 * r) / (w * (2 - w))) :
    (1 - w) ^ 2 * P + w ^ 2 * r + q = P := by
  subst eP
  grind

/-- The stationary removal variance is the sum of the random-walk term q/(w(2−w)) and the gauge-noise term wr/(2−w). -/
theorem stationary_variance_splits_into_walk_and_gauge_terms (q r w P : ℝ) (hq : 0 < q) (hr : 0 < r) (hw : 0 < w) (hne : w * (2 - w) ≠ 0)
    (hne1 : 2 - w ≠ 0) (eP : P = (q + w ^ 2 * r) / (w * (2 - w))) :
    P = q / (w * (2 - w)) + w * r / (2 - w) := by
  subst eP
  field_simp

/-- The stationary variance P + r of the measured error equals (q + 2wr)/(w(2−w)). -/
theorem measured_variance_closed_form (q r w P : ℝ) (hq : 0 < q) (hr : 0 < r) (hw : 0 < w) (hne : w * (2 - w) ≠ 0)
    (eP : P = (q + w ^ 2 * r) / (w * (2 - w))) :
    P + r = (q + 2 * w * r) / (w * (2 - w)) := by
  subst eP
  grind

/-- The derivative of the stationary removal variance with respect to the weight w is 2r(w² + (q/r)w − q/r)/(w²(2−w)²). -/
theorem deriv_stationary_variance_wrt_weight (q r w : ℝ) (hq : 0 < q) (hr : 0 < r) (hw : 0 < w) (hne : w * (2 - w) ≠ 0)
    (hne1 : w ^ 2 * (2 - w) ^ 2 ≠ 0) :
    deriv (fun w ↦ (q + w ^ 2 * r) / (w * (2 - w))) w = 2 * r * (w ^ 2 + q / r * w - q / r) / (w ^ 2 * (2 - w) ^ 2) := by
  have hder : HasDerivAt (fun w ↦ (q + w ^ 2 * r) / (w * (2 - w))) _ w :=
    ((((hasDerivAt_id' _).fun_pow 2).mul_const r).const_add q).fun_div ((hasDerivAt_id' _).fun_mul ((hasDerivAt_id' _).const_sub 2)) hne
  rw [hder.deriv]
  field_simp
  ring

/-- In units of r, the removal variance wx/(1−wx) at the optimal weight and the gauge variance 1 add up to 1/(1−wx). -/
theorem measured_variance_at_optimal_weight (x wx : ℝ) (hx : 0 < x) (hne : 1 - wx ≠ 0) (ewx : wx = ((-x) + √(x ^ 2 + 4 * x)) / 2) :
    wx / (1 - wx) + 1 = 1 / (1 - wx) := by
  subst ewx
  grind

/-- With q/r written as u²/(1−u), the stationary removal variance at weight w, in units of r, differs from the optimal value u/(1−u) by the relative amount (w−u)²/(uw(2−w)). -/
theorem relative_excess_variance_of_other_weight (w u : ℝ) (hw : 0 < w) (hu : 0 < u) (hne : u / (1 - u) ≠ 0) (hne1 : w * (2 - w) ≠ 0)
    (hne2 : 1 - u ≠ 0) (hne3 : u * w * (2 - w) ≠ 0) :
    (u ^ 2 / (1 - u) + w ^ 2) / (w * (2 - w)) / (u / (1 - u)) - 1 = (w - u) ^ 2 / (u * w * (2 - w)) := by
  grind

/-- The expression ((1−w)q − w²r)/(q + 2wr) for the correlation coefficient of successive measured errors equals −(w² + (q/r)w − q/r)/(q/r + 2w). -/
theorem lag_one_correlation_in_terms_of_variance_ratio (q r w : ℝ) (hq : 0 < q) (hr : 0 < r) (hw : 0 < w) :
    ((1 - w) * q - w ^ 2 * r) / (q + 2 * w * r) = (-(w ^ 2 + q / r * w - q / r)) / (q / r + 2 * w) := by
  field_simp
  ring

/-- With q/r written as u²/(1−u), the ratio (q/r + 2(1 − cos om))/(1 − 2(1−u) cos om + (1−u)²) does not depend on the angle om, provided its denominator is nonzero. It equals 1/(1−u), the measured variance at the optimal weight in units of r. -/
theorem cosine_ratio_at_optimal_weight_is_independent_of_angle (om u : ℝ) (hom : 0 < om) (hu : 0 < u) (hne : 1 - 2 * (1 - u) * cos om + (1 - u) ^ 2 ≠ 0)
    (hne1 : 1 - u ≠ 0) :
    (u ^ 2 / (1 - u) + 2 * (1 - cos om)) / (1 - 2 * (1 - u) * cos om + (1 - u) ^ 2) = 1 / (1 - u) := by
  grind

end EwmaControlOfAPolishingOffset
